import Mathlib

/-!
# Field acceleration of low-k dielectric breakdown in an impact-damage model

Electrons enter a low-k dielectric between two metal lines by thermionic emission over a barrier lowered by the image force. They gain energy in a uniform field of magnitude f and lose all of it at each collision. A collision creates a defect if the electron arrives with at least the energy w, and the lines fail at a critical defect density. The field-dependent part of the logarithm of the lifetime is then w/(q·l·f) − bb·√f/th.

Here q is the elementary charge, l the mean free path, and th the thermal energy kT; ta and tb are its values at two temperatures. The barrier lowering is bb·√f. The local field acceleration, gsym, is minus the derivative of the logarithm of the lifetime with respect to f at fixed temperature. The quantities w, l and bb do not depend on field or temperature.
-/

open Real

namespace FieldAccelerationOfLowKDielectric

/-- Minus the field derivative of the field-dependent part of the log-lifetime is the sum of an impact term, w/(q·l·f²), and an injection term, bb/(2·th·√f). -/
theorem field_acceleration_eq_impact_term_add_injection_term (l q w f th bb gsym : ℝ) (hl : 0 < l) (hq : 0 < q) (hw : 0 < w) (hf : 0 < f)
    (hth : 0 < th) (hbb : 0 < bb) (egsym : gsym = w / (q * l * f ^ 2) + bb / (2 * th * √f)) :
    -deriv (fun f ↦ w / (q * l * f) - bb * √f / th) f = gsym := by
  subst egsym
  have hder : HasDerivAt (fun f ↦ w / (q * l * f) - bb * √f / th) _ f :=
    ((hasDerivAt_const _ w).fun_div ((hasDerivAt_id' _).const_mul (q * l)) (by positivity)).fun_sub ((((hasDerivAt_id' _).sqrt (by positivity)).const_mul bb).div_const th)
  rw [hder.deriv]
  field_simp
  ring

/-- The derivative of the local field acceleration with respect to the field, at fixed temperature, is −2w/(q·l·f³) − bb/(4·th·f^(3/2)). -/
theorem deriv_field_acceleration (l q w f th bb : ℝ) (hl : 0 < l) (hq : 0 < q) (hw : 0 < w) (hf : 0 < f) (hth : 0 < th)
    (hbb : 0 < bb) :
    deriv (fun f ↦ w / (q * l * f ^ 2) + bb / (2 * th * √f)) f = (-2) * w / (q * l * f ^ 3) - bb / (4 * th * (√f) ^ 3) := by
  have hder : HasDerivAt (fun f ↦ w / (q * l * f ^ 2) + bb / (2 * th * √f)) _ f :=
    ((hasDerivAt_const _ w).fun_div (((hasDerivAt_id' _).fun_pow 2).const_mul (q * l)) (by positivity)).fun_add ((hasDerivAt_const _ bb).fun_div (((hasDerivAt_id' _).sqrt (by positivity)).const_mul (2 * th)) (by positivity))
  rw [hder.deriv]
  field_simp
  ring

/-- The field accelerations at the same field and two different temperatures give w/(q·l), the damage threshold energy divided by the charge and the mean free path. -/
theorem impact_parameter_from_accelerations_at_two_temperatures (l q w f bb ta tb : ℝ) (hl : 0 < l) (hq : 0 < q) (hw : 0 < w) (hf : 0 < f) (hbb : 0 < bb)
    (hta : 0 < ta) (htb : 0 < tb) (hne : tb - ta ≠ 0) :
    f ^ 2 * (tb * (w / (q * l * f ^ 2) + bb / (2 * tb * √f)) - ta * (w / (q * l * f ^ 2) + bb / (2 * ta * √f))) / (tb - ta) = w / (q * l) := by
  field_simp
  ring

/-- The difference between the field accelerations at the same field and two different temperatures gives the barrier-lowering coefficient bb. -/
theorem barrier_lowering_coefficient_from_accelerations_at_two_temperatures (l q w f bb ta tb : ℝ) (hl : 0 < l) (hq : 0 < q) (hw : 0 < w) (hf : 0 < f) (hbb : 0 < bb)
    (hta : 0 < ta) (htb : 0 < tb) (hne : 1 / ta - 1 / tb ≠ 0) :
    2 * √f * (w / (q * l * f ^ 2) + bb / (2 * ta * √f) - (w / (q * l * f ^ 2) + bb / (2 * tb * √f))) / (1 / ta - 1 / tb) = bb := by
  grind

end FieldAccelerationOfLowKDielectric
